import Mathlib

/-!
# Power of a dielectric barrier discharge and its optimal discharge voltage

A dielectric barrier and a gas gap lie in series between two electrodes. Both are constant, lossless capacitors: Cd for the barrier, Cg for the gap without its conducting charges, and Ct = Cd + Cg. The gas conducts only when the gap voltage reaches ±Ub, the discharge voltage, and holds it there. The source voltage rises monotonically from −U0 to U0 and falls monotonically back, f times per second.

For 0 < Ub < Cd·U0/Ct the discharge ignites and the gas receives the power P = 4·f·Cd·Ub·(U0 − Ub·Ct/Cd). At fixed capacitances, its maximum over Ub is Pm = f·Cd²·U0²/Ct, at Uopt = Cd·U0/(2·Ct).

If the gap width varies at constant discharge field instead, K = Cg·Ub is constant. For K < Cd·U0 the best discharge voltage is then Ugap = (U0 − K/Cd)/2.
-/

open Real

namespace PowerOfADielectricBarrierDischarge

/-- At fixed capacitances, the derivative of the power with respect to the discharge voltage is zero at Uopt. -/
theorem power_stationary_at_optimal_discharge_voltage (Cd Cg U0 f Ct Uopt : ℝ) (hCd : 0 < Cd) (hCg : 0 < Cg) (hU0 : 0 < U0) (hf : 0 < f)
    (eCt : Ct = Cd + Cg) (eUopt : Uopt = Cd * U0 / (2 * Ct)) :
    deriv (fun Ub ↦ 4 * f * Cd * Ub * (U0 - Ub * (Cd + Cg) / Cd)) Uopt = 0 := by
  subst eUopt eCt
  have hder : HasDerivAt (fun Ub ↦ 4 * f * Cd * Ub * (U0 - Ub * (Cd + Cg) / Cd)) _ (Cd * U0 / (2 * (Cd + Cg))) :=
    ((hasDerivAt_id' _).const_mul (4 * f * Cd)).fun_mul ((((hasDerivAt_id' _).mul_const (Cd + Cg)).div_const Cd).const_sub U0)
  rw [hder.deriv]
  field_simp
  ring

/-- At the discharge voltage Uopt, the power equals Pm = f·Cd²·U0²/Ct. -/
theorem power_at_optimal_discharge_voltage (Cd Cg U0 f Ct Pm Uopt : ℝ) (hCd : 0 < Cd) (hCg : 0 < Cg) (hU0 : 0 < U0) (hf : 0 < f)
    (eCt : Ct = Cd + Cg) (ePm : Pm = f * Cd ^ 2 * U0 ^ 2 / Ct)
    (eUopt : Uopt = Cd * U0 / (2 * Ct)) :
    4 * f * Cd * Uopt * (U0 - Uopt * (Cd + Cg) / Cd) = Pm := by
  subst eUopt ePm eCt
  field_simp
  ring

/-- The source voltage at which the discharge ignites on the rise, −U0 + 2·Ub·(Cd + Cg)/Cd, is zero when Ub = Uopt. -/
theorem ignition_voltage_zero_at_optimum (Cd Cg U0 Ct Uopt : ℝ) (hCd : 0 < Cd) (hCg : 0 < Cg) (hU0 : 0 < U0) (eCt : Ct = Cd + Cg)
    (eUopt : Uopt = Cd * U0 / (2 * Ct)) :
    (-U0) + 2 * Uopt * (Cd + Cg) / Cd = 0 := by
  subst eUopt eCt
  field_simp
  ring

/-- The power divided by Pm equals one minus the square of the relative deviation of the discharge voltage from Uopt. -/
theorem power_ratio_eq_one_sub_sq_relative_deviation (Cd Cg U0 Ub f Ct P Pm Uopt : ℝ) (hCd : 0 < Cd) (hCg : 0 < Cg) (hU0 : 0 < U0)
    (hUb : 0 < Ub) (hf : 0 < f) (eCt : Ct = Cd + Cg)
    (eP : P = 4 * f * Cd * Ub * (U0 - Ub * Ct / Cd)) (ePm : Pm = f * Cd ^ 2 * U0 ^ 2 / Ct)
    (eUopt : Uopt = Cd * U0 / (2 * Ct)) :
    P / Pm = 1 - (1 - Ub / Uopt) ^ 2 := by
  subst eUopt ePm eP eCt
  field_simp
  ring

/-- With K held constant, the derivative of the power with respect to the discharge voltage is zero at Ugap. -/
theorem power_stationary_for_varying_gap_width (Cd U0 f K Ugap : ℝ) (hCd : 0 < Cd) (hU0 : 0 < U0) (hf : 0 < f) (hK : 0 < K)
    (eUgap : Ugap = (U0 - K / Cd) / 2) :
    deriv (fun Ub ↦ 4 * f * Ub * (Cd * U0 - K - Cd * Ub)) Ugap = 0 := by
  subst eUgap
  have hder : HasDerivAt (fun Ub ↦ 4 * f * Ub * (Cd * U0 - K - Cd * Ub)) _ ((U0 - K / Cd) / 2) :=
    ((hasDerivAt_id' _).const_mul (4 * f)).fun_mul (((hasDerivAt_id' _).const_mul Cd).const_sub (Cd * U0 - K))
  rw [hder.deriv]
  field_simp
  ring

/-- With K held constant, the power at the discharge voltage Ugap equals f·Cd·(U0 − K/Cd)². -/
theorem power_at_optimum_for_varying_gap_width (Cd U0 f K Ugap : ℝ) (hCd : 0 < Cd) (hU0 : 0 < U0) (hf : 0 < f) (hK : 0 < K)
    (eUgap : Ugap = (U0 - K / Cd) / 2) :
    4 * f * Ugap * (Cd * U0 - K - Cd * Ugap) = f * Cd * (U0 - K / Cd) ^ 2 := by
  subst eUgap
  field_simp
  ring

/-- The discharge voltage Ub = Cd·U0/(2·Cd + Cg) satisfies the condition Ub = (U0 − K/Cd)/2 with K = Cg·Ub. -/
theorem gap_width_optimum_in_terms_of_capacitances (Cd Cg U0 : ℝ) (hCd : 0 < Cd) (hCg : 0 < Cg) (hU0 : 0 < U0) :
    (U0 - Cg * Cd * U0 / (2 * Cd + Cg) / Cd) / 2 = Cd * U0 / (2 * Cd + Cg) := by
  field_simp
  ring

/-- At fixed discharge voltage, the derivative of the power with respect to the peak source voltage U0 is 4·f·Cd·Ub. -/
theorem deriv_power_wrt_peak_source_voltage (Cd Cg U0 Ub f : ℝ) (hCd : 0 < Cd) (hCg : 0 < Cg) (hU0 : 0 < U0) (hUb : 0 < Ub)
    (hf : 0 < f) :
    deriv (fun U0 ↦ 4 * f * Cd * Ub * (U0 - Ub * (Cd + Cg) / Cd)) U0 = 4 * f * Cd * Ub := by
  have hder : HasDerivAt (fun U0 ↦ 4 * f * Cd * Ub * (U0 - Ub * (Cd + Cg) / Cd)) _ U0 :=
    ((hasDerivAt_id' _).sub_const (Ub * (Cd + Cg) / Cd)).const_mul (4 * f * Cd * Ub)
  rw [hder.deriv]
  ring

end PowerOfADielectricBarrierDischarge
